import Mathlib

/-!
# Potential function and band energies of a single atomic shell

Each atomic cell of a crystal is replaced by a sphere of radius S, and only waves of angular momentum l are kept. D = Sφ′/φ is the logarithmic derivative of the radial wave φ at r = S. An orbital has the tail (S/r)^(l+1) outside its sphere. Inside, it is a multiple of φ, with surface value (2l+1)/(l−D), plus Pld/(2(2l+1))·(r/S)^l, where Pld is the potential function. The lattice enters through s and t, eigenvalues of the canonical structure matrix. Near the band centre, where D = −l−1, the band energy measured from that centre is approximated by Eb = w·s/(1−g·s). In Rydberg atomic units, w = Sφ²/2 and g = 1/(2(2l+1)) + Sφφ̇/2, with φ normalised in the sphere and φ̇ = dφ/dE, both at r = S and the band centre.
-/

open Real

namespace PotentialFunctionAndBandEnergiesOf

/-- At the sphere surface, the radial-wave part and the r^l part of the orbital add up to 1, the value of the outside tail. -/
theorem orbital_value_continuous_at_sphere (l D Pld : ℝ) (hl : 0 < l) (hD : 0 < D) (hne : D - l ≠ 0) (hne1 : l - D ≠ 0)
    (ePld : Pld = 2 * (2 * l + 1) * (D + l + 1) / (D - l)) :
    (2 * l + 1) / (l - D) + Pld / (2 * (2 * l + 1)) = 1 := by
  subst ePld
  field_simp
  ring

/-- At the sphere surface, the slopes of the two inside parts of the orbital, multiplied by the sphere radius, add up to −(l + 1), the corresponding value for the outside tail. -/
theorem orbital_slope_continuous_at_sphere (l D Pld : ℝ) (hl : 0 < l) (hD : 0 < D) (hne : D - l ≠ 0) (hne1 : l - D ≠ 0)
    (ePld : Pld = 2 * (2 * l + 1) * (D + l + 1) / (D - l)) :
    D * (2 * l + 1) / (l - D) + l * Pld / (2 * (2 * l + 1)) = -(l + 1) := by
  subst ePld
  field_simp
  ring

/-- The reciprocal of the potential function is a constant fixed by l minus a term inversely proportional to D + l + 1. -/
theorem reciprocal_potential_function_split (l D Pld : ℝ) (hl : 0 < l) (hD : 0 < D) (hne : D - l ≠ 0) (hne1 : Pld ≠ 0)
    (ePld : Pld = 2 * (2 * l + 1) * (D + l + 1) / (D - l)) :
    1 / Pld = 1 / (2 * (2 * l + 1)) - 1 / (2 * (D + l + 1)) := by
  subst ePld
  field_simp
  ring

/-- At the band energy Eb, the three-parameter potential function Eb/(w + g·Eb) equals the structure-matrix eigenvalue s. -/
theorem band_energy_solves_crystal_condition (s g w Eb : ℝ) (hs : 0 < s) (hg : 0 < g) (hw : 0 < w) (hne : 1 - g * s ≠ 0)
    (hne1 : w + g * Eb ≠ 0) (eEb : Eb = w * s / (1 - g * s)) :
    Eb / (w + g * Eb) = s := by
  subst eEb
  grind

/-- The derivative of the approximate band energy with respect to the structure-matrix eigenvalue s is w/(1 − g·s)². -/
theorem deriv_band_energy_wrt_structure_eigenvalue (s g w : ℝ) (hs : 0 < s) (hg : 0 < g) (hw : 0 < w) (hne : 1 - g * s ≠ 0)
    (hne1 : (1 - g * s) ^ 2 ≠ 0) :
    deriv (fun s ↦ w * s / (1 - g * s)) s = w / (1 - g * s) ^ 2 := by
  have hder : HasDerivAt (fun s ↦ w * s / (1 - g * s)) _ s :=
    ((hasDerivAt_id' _).const_mul w).fun_div (((hasDerivAt_id' _).const_mul g).const_sub 1) hne
  rw [hder.deriv]
  ring

/-- The band energies at two positive structure-matrix eigenvalues t and s differ by w·(t − s) divided by (1 − g·t)(1 − g·s). -/
theorem band_energy_difference_between_eigenvalues (s t g w : ℝ) (hs : 0 < s) (ht : 0 < t) (hg : 0 < g) (hw : 0 < w) (hne : 1 - g * t ≠ 0)
    (hne1 : 1 - g * s ≠ 0) (hne2 : (1 - g * t) * (1 - g * s) ≠ 0) :
    w * t / (1 - g * t) - w * s / (1 - g * s) = w * (t - s) / ((1 - g * t) * (1 - g * s)) := by
  grind

end PotentialFunctionAndBandEnergiesOf
